import Mathlib

/-!
# The resonant level: Green's function, self-energy, occupation and spin response

An orbital of energy ed exchanges electrons with a metal, without electron repulsion and at zero temperature. Energies are measured from the Fermi level. The following expressions are taken as premises.

For a single band state of energy ed and hopping modulus v, the orbital's Green's function is 1/(z − ed − v²/(z − ed)), with the energy z real here.

For a flat band from −Dw to Dw, with density ρ per spin and hopping modulus V, put g = πρV². At energy w inside the band, the self-energy has real part (g/π) log((Dw + w)/(Dw − w)).

In the wide-band limit, the orbital's density of states per spin is the Lorentzian (g/π)/((w − ed)² + g²), of half width g, and its occupation per spin is 1/2 − arctan(ed/g)/π. A Zeeman energy b moves the orbital's spin-up level to ed − b and its spin-down level to ed + b.
-/

open Real

namespace TheResonantLevelGreenSFunction

/-- For an orbital coupled to one band state of the same energy, the Green's function at real z > 0, where the denominators are nonzero, is the sum of two pole terms at ed + v and ed − v, each of weight 1/2. -/
theorem single_band_state_green_function_partial_fractions (ed z v : ℝ) (hz : 0 < z) (hv : 0 < v) (hne : z - ed - v ^ 2 / (z - ed) ≠ 0)
    (hne1 : z - ed ≠ 0) (hne2 : z - ed - v ≠ 0) (hne3 : z - ed + v ≠ 0) :
    1 / (z - ed - v ^ 2 / (z - ed)) = 1 / 2 / (z - ed - v) + 1 / 2 / (z - ed + v) := by
  grind

/-- The real part of the flat-band self-energy has the derivative 2g/(π Dw) with respect to the energy w at the band center w = 0. -/
theorem flat_band_self_energy_real_part_slope_at_center (g Dw : ℝ) (hg : 0 < g) (hDw : 0 < Dw) (hne : Dw - 0 ≠ 0) :
    deriv (fun w ↦ g / π * log ((Dw + w) / (Dw - w))) 0 = 2 * g / (π * Dw) := by
  have hder : HasDerivAt (fun w ↦ g / π * log ((Dw + w) / (Dw - w))) _ 0 :=
    ((((hasDerivAt_id' _).const_add Dw).fun_div ((hasDerivAt_id' _).const_sub Dw) (by positivity)).log (by positivity)).const_mul (g / π)
  rw [hder.deriv]
  field_simp
  ring

/-- The derivative of the occupation per spin with respect to the level energy ed is −(g/π)/(ed² + g²), which is minus the orbital's density of states per spin at the Fermi level. -/
theorem occupation_slope_eq_neg_fermi_level_density (ed g : ℝ) (hg : 0 < g) (hne : ed ^ 2 + g ^ 2 ≠ 0) :
    deriv (fun ed ↦ 1 / 2 - arctan (ed / g) / π) ed = (-(g / π)) / (ed ^ 2 + g ^ 2) := by
  have hder : HasDerivAt (fun ed ↦ 1 / 2 - arctan (ed / g) / π) _ ed :=
    (((hasDerivAt_id' _).div_const g).arctan.div_const π).const_sub (1 / 2)
  rw [hder.deriv]
  field_simp
  ring

/-- The spin-up occupation minus the spin-down occupation has the derivative 2(g/π)/(ed² + g²) with respect to the Zeeman energy b at b = 0. This is twice the orbital's density of states per spin at the Fermi level. -/
theorem spin_response_eq_twice_fermi_level_density (ed g : ℝ) (hg : 0 < g) (hne : ed ^ 2 + g ^ 2 ≠ 0) :
    deriv (fun b ↦ 1 / 2 - arctan ((ed - b) / g) / π - (1 / 2 - arctan ((ed + b) / g) / π)) 0 = 2 * (g / π) / (ed ^ 2 + g ^ 2) := by
  have hder : HasDerivAt (fun b ↦ 1 / 2 - arctan ((ed - b) / g) / π - (1 / 2 - arctan ((ed + b) / g) / π)) _ 0 :=
    (((((hasDerivAt_id' _).const_sub ed).div_const g).arctan.div_const π).const_sub (1 / 2)).fun_sub (((((hasDerivAt_id' _).const_add ed).div_const g).arctan.div_const π).const_sub (1 / 2))
  rw [hder.deriv]
  field_simp
  ring

end TheResonantLevelGreenSFunction
